import Mathlib

/-!
# Light-gas layer in a naturally ventilated room: density deficit and interface height

A light gas leaks from a point source into a room with a low vent and a ceiling vent. It rises as a turbulent plume and forms a dilute, well-mixed layer under the ceiling. Air and gas are ideal at one temperature and pressure, so density is proportional to mean molecular mass.

In the first theorem, mgs is the molecular mass of the gas, mas is the mean molecular mass of air, and sg is the mole fraction of the gas.

In the second theorem, sg is instead the ratio h/H, where h and H are the heights above the source of the layer's lower interface and of the ceiling. The steady balance of plume flow and vent flow gives sg⁵/(1 − sg) = A*²/(c³H⁴), where A* is the effective vent area and c is the dimensionless coefficient of the plume's volume flow.
-/

open Real

namespace LightGasLayerInANaturally

/-- The relative deficit of the mixture's mean molecular mass with respect to air, which is its relative density deficit, equals the mole fraction sg of the gas times 1 − mgs/mas. -/
theorem relative_density_deficit_proportional_to_mole_fraction (mgs mas sg : ℝ) (hmgs : 0 < mgs) (hmas : 0 < mas) (hsg : 0 < sg) :
    (mas - (sg * mgs + (1 - sg) * mas)) / mas = sg * (1 - mgs / mas) := by
  field_simp
  ring

/-- For a relative interface height sg > 0 with sg ≠ 1, the function sg⁵/(1 − sg) in the steady balance has the derivative sg⁴(5 − 4 sg)/(1 − sg)² with respect to sg. -/
theorem derivative_of_interface_height_function (sg : ℝ) (hsg : 0 < sg) (hne : 1 - sg ≠ 0) (hne1 : (1 - sg) ^ 2 ≠ 0) :
    deriv (fun sg ↦ sg ^ 5 / (1 - sg)) sg = sg ^ 4 * (5 - 4 * sg) / (1 - sg) ^ 2 := by
  have hder : HasDerivAt (fun sg ↦ sg ^ 5 / (1 - sg)) _ sg :=
    ((hasDerivAt_id' _).fun_pow 5).fun_div ((hasDerivAt_id' _).const_sub 1) hne
  rw [hder.deriv]
  ring

end LightGasLayerInANaturally
